import Mathlib

/-!
# TE leakage in a coupling-length polarisation splitter

Two identical, lossless, parallel silicon strips carry light of vacuum wavelength wl. Their even and odd supermodes have effective indices nEp, nEm (TE) and nMp, nMm (TM), with positive splittings dA = nMp − nMm and dB = nEp − nEm. Light enters one strip. After length L, the fraction sin²(k₀ΔnL/2) has crossed, where k₀ = 2π/wl and Δn is that polarisation's splitting. TM light first crosses completely at L = wl/(2·dA); the TE fraction crossing there is the leakage.

In an effective-index model with strip width w and gap g, the even supermode satisfies qw = arctan(rho) + arctan(rho·tanh(γg/2)). Here q is the lateral wavenumber in the core, γ the cladding decay constant, and rho = rγ/q, with r the polarisation's boundary factor at the side walls. With ee = exp(−γg), tanh(γg/2) = (1 − ee)/(1 + ee).
-/

open Real

namespace TeLeakageInACouplingLength

/-- The TM supermode splitting minus the TE supermode splitting equals the birefringence of the odd supermodes, nEm − nMm, minus that of the even supermodes, nEp − nMp. -/
theorem splitting_difference_eq_birefringence_difference (nEp nEm nMp nMm : ℝ) (hnEp : 0 < nEp) (hnEm : 0 < nEm) (hnMp : 0 < nMp) (hnMm : 0 < nMm) :
    nMp - nMm - (nEp - nEm) = nEm - nMm - (nEp - nMp) := by
  ring

/-- At the TM transfer length L = wl/(2·dA), the TE crossing fraction sin²(k₀·dB·L/2) equals sin²(π/(2R)), where R = dA/dB is the ratio of the TM splitting to the TE splitting. -/
theorem te_leakage_at_tm_transfer_length (dA dB wl : ℝ) (hdA : 0 < dA) (hdB : 0 < dB) (hwl : 0 < wl) :
    (sin (2 * π / wl * dB / 2 * wl / (2 * dA))) ^ 2 = (sin (π / (2 * (dA / dB)))) ^ 2 := by
  field_simp

/-- At fixed rho, the inner-wall phase of the even supermode, arctan(rho·(1 − ee)/(1 + ee)), has derivative −2·rho/(1 + rho²) with respect to ee at ee = 0. -/
theorem even_supermode_inner_wall_phase_derivative (rho : ℝ) (hrho : 0 < rho) :
    deriv (fun ee ↦ arctan (rho * (1 - ee) / (1 + ee))) 0 = (-2) * rho / (1 + rho ^ 2) := by
  have hder : HasDerivAt (fun ee ↦ arctan (rho * (1 - ee) / (1 + ee))) _ 0 :=
    ((((hasDerivAt_id' _).const_sub 1).const_mul rho).fun_div ((hasDerivAt_id' _).const_add 1) (by positivity)).arctan
  rw [hder.deriv]
  ring

end TeLeakageInACouplingLength
